import Mathlib

/-!
# Precursor injection along a hot-wall CVD load

A precursor is consumed along a uniform chemical vapour deposition load, while fresh gas is injected all along it. The premises are steady state, plug flow, and uniform temperature and pressure. Flows are molar, and fractions are mole fractions.

x is the target precursor fraction, y the precursor fraction of the injected gas, and s the precursor consumption per length. Each consumed molecule forms n gas molecules. q is the total injected flow per length, set to s[1 + (n − 1)x]/(y − x), and G is the derivative of the total gas flow with respect to the position z along the load.

For consumption proportional to the precursor fraction, X is the actual fraction, kX the consumption per length, and qk the injection rate q for s = kx. F0 is the total gas flow at the inlet, z = 0.
-/

open Real

namespace PrecursorInjectionAlongAHotWall

/-- With the injection rate q, the precursor balance holds at the constant fraction x: the growth of the precursor flow per length, xG, equals the injected precursor minus the consumed precursor, yq − s. -/
theorem precursor_balance_at_constant_fraction (x y s n q G : ℝ) (hx : 0 < x) (hy : 0 < y) (hs : 0 < s) (hn : 0 < n) (hne : y - x ≠ 0)
    (eq : q = s * (1 + (n - 1) * x) / (y - x)) (eG : G = q + (n - 1) * s) :
    x * G = y * q - s := by
  subst eG eq
  field_simp
  ring

/-- With the injection rate q, the total gas flow grows per length by s[1 + (n − 1)y]/(y − x). -/
theorem total_flow_gradient_eq (x y s n q G : ℝ) (hx : 0 < x) (hy : 0 < y) (hs : 0 < s) (hn : 0 < n) (hne : y - x ≠ 0)
    (eq : q = s * (1 + (n - 1) * x) / (y - x)) (eG : G = q + (n - 1) * s) :
    G = s * (1 + (n - 1) * y) / (y - x) := by
  subst eG eq
  field_simp
  ring

/-- For consumption kX and injection set for the target fraction, the net precursor supply per length minus x times the growth of the total flow per length equals −[1 + (n − 1)x] times the difference between the actual consumption kX and its target value kx. -/
theorem balance_difference_for_proportional_consumption (x y n k X qk : ℝ) (hx : 0 < x) (hy : 0 < y) (hn : 0 < n) (hk : 0 < k) (hX : 0 < X)
    (hne : y - x ≠ 0) (eqk : qk = k * x * (1 + (n - 1) * x) / (y - x)) :
    y * qk - k * X - x * (qk + (n - 1) * k * X) = (-(1 + (n - 1) * x)) * (k * X - k * x) := by
  subst eqk
  field_simp
  ring

/-- With the injection rate q, the ratio of the gaseous product formed per length, ns, to the growth of the total flow per length, G, is n(y − x)/[1 + (n − 1)y]. -/
theorem product_formation_per_total_flow_growth (x y s n q G : ℝ) (hx : 0 < x) (hy : 0 < y) (hs : 0 < s) (hn : 0 < n) (hne : y - x ≠ 0)
    (hne1 : G ≠ 0) (hne2 : 1 + (n - 1) * y ≠ 0) (eq : q = s * (1 + (n - 1) * x) / (y - x))
    (eG : G = q + (n - 1) * s) :
    n * s / G = n * (y - x) / (1 + (n - 1) * y) := by
  subst eG eq
  grind

/-- With the injection rate q, the ratio of consumed to injected precursor per length is (y − x)/(y[1 + (n − 1)x]). -/
theorem consumed_share_of_injected_precursor (x y s n q : ℝ) (hx : 0 < x) (hy : 0 < y) (hs : 0 < s) (hn : 0 < n) (hne : y - x ≠ 0)
    (hne1 : y * q ≠ 0) (hne2 : y * (1 + (n - 1) * x) ≠ 0)
    (eq : q = s * (1 + (n - 1) * x) / (y - x)) :
    s / (y * q) = (y - x) / (y * (1 + (n - 1) * x)) := by
  subst eq
  field_simp

/-- For the precursor fraction xF0/(F0 + [s/y + (n − 1)s]z), which belongs to an injected flow of s/y per length, the relative rate of fall with z at the inlet is (s/F0)(1/y + n − 1). -/
theorem initial_relative_fall_for_one_for_one_replacement (x y s n F0 : ℝ) (hx : 0 < x) (hy : 0 < y) (hs : 0 < s) (hn : 0 < n) (hF0 : 0 < F0)
    (hne : F0 + (s / y + (n - 1) * s) * 0 ≠ 0) :
    (-deriv (fun z ↦ x * F0 / (F0 + (s / y + (n - 1) * s) * z)) 0) / x = s / F0 * (1 / y + n - 1) := by
  have hder : HasDerivAt (fun z ↦ x * F0 / (F0 + (s / y + (n - 1) * s) * z)) _ 0 :=
    (hasDerivAt_const _ (x * F0)).fun_div (((hasDerivAt_id' _).const_mul (s / y + (n - 1) * s)).const_add F0) (by positivity)
  rw [hder.deriv]
  field_simp
  ring

end PrecursorInjectionAlongAHotWall
